import Mathlib

/-!
# Error variances in blending a bath analysis with a running prediction

The concentration of a bath additive is estimated from a running prediction, corrected by an analysis at the end of each interval. The prediction gains a random error of variance q per interval, and each analysis has error variance r. These errors have zero mean and are uncorrelated with each other, between intervals and with the starting error. P is the estimate's error variance after a correction, and x is a second possible value of that variance. M is the error variance just before the next correction, so M = P + q. A correction moves the prediction by a fraction k, the gain, of its disagreement with the reading, leaving the variance (1 − k)²M + k²r. With the best gain, one cycle of prediction and correction takes P to r(P + q)/(P + q + r). All these quantities are taken positive.
-/

open Real

namespace ErrorVariancesInBlendingABath

/-- For an estimate error of size √P and a prediction error of size √q, the mean of the squares of their difference and their sum is P + q. -/
theorem mean_square_of_opposed_and_aligned_errors_eq_sum_of_variances (q P : ℝ) (hq : 0 < q) (hP : 0 < P) :
    ((√P - √q) ^ 2 + (√P + √q) ^ 2) / 2 = P + q := by
  grind

/-- The variance (1 − k)²M + k²r after a correction with gain k equals Mr/(M + r) plus (M + r) times the squared deviation of k from M/(M + r). -/
theorem corrected_variance_completed_square (k M r : ℝ) (hk : 0 < k) (hM : 0 < M) (hr : 0 < r) :
    (1 - k) ^ 2 * M + k ^ 2 * r = (M + r) * (k - M / (M + r)) ^ 2 + M * r / (M + r) := by
  field_simp
  ring

/-- One cycle of prediction and best-gain correction, applied to each of two variances P and x, multiplies their difference P − x by r²/((P + q + r)(x + q + r)). -/
theorem variance_difference_after_one_optimal_cycle (r q P x : ℝ) (hr : 0 < r) (hq : 0 < q) (hP : 0 < P) (hx : 0 < x) :
    r * (P + q) / (P + q + r) - r * (x + q) / (x + q + r) = r ^ 2 * (P - x) / ((P + q + r) * (x + q + r)) := by
  field_simp
  ring

end ErrorVariancesInBlendingABath
